import Mathlib

/-!
# Potential and current along a wrap-around contact

A semiconductor body of constant cross-section A and resistivity ρ is contacted along a perimeter P by an equipotential metal, through an ohmic interface of contact resistivity ρc. A steady current I₀ enters at x = 0, and the end face x = L passes none; L is the contact length. Transverse potential drops are taken as small. The cross-sectional mean potential V, measured from the metal, and the current I along the body then obey dV/dx = −r I and dI/dx = −g V. Here r = ρ/A is the body's resistance per length and g = P/ρc is the interface conductance per length.

In the theorems, lt = 1/√(r g) is the transfer length, vx = r lt cosh((L − x)/lt)/sinh(L/lt) is V(x)/I₀, and ix = sinh((L − x)/lt)/sinh(L/lt) is I(x)/I₀. The theorems verify that these profiles satisfy the two equations for positive x, r, g and L.
-/

open Real

namespace PotentialAndCurrentAlongAWrap

/-- The derivative with respect to x of the potential per unit entry current, r lt cosh((L − x)/lt)/sinh(L/lt), equals −r times the current fraction ix. This is Ohm's law along the body, dV/dx = −r I, divided by I₀. -/
theorem potential_profile_satisfies_ohms_law (x r g L lt ix : ℝ) (hx : 0 < x) (hr : 0 < r) (hg : 0 < g) (hL : 0 < L)
    (elt : lt = 1 / √(r * g)) (eix : ix = sinh ((L - x) / lt) / sinh (L / lt)) :
    deriv (fun x ↦ r * (1 / √(r * g)) * cosh ((L - x) / (1 / √(r * g))) / sinh (L / (1 / √(r * g)))) x = (-r) * ix := by
  subst eix elt
  have hder : HasDerivAt (fun x ↦ r * (1 / √(r * g)) * cosh ((L - x) / (1 / √(r * g))) / sinh (L / (1 / √(r * g)))) _ x :=
    ((((hasDerivAt_id' _).const_sub L).div_const (1 / √(r * g))).cosh.const_mul (r * (1 / √(r * g)))).div_const (sinh (L / (1 / √(r * g))))
  rw [hder.deriv]
  field_simp

/-- The derivative with respect to x of the current fraction, sinh((L − x)/lt)/sinh(L/lt), equals −g times the potential per unit entry current vx. This is the charge balance for current passing into the metal, dI/dx = −g V, divided by I₀. -/
theorem current_profile_satisfies_charge_balance (x r g L lt vx : ℝ) (hx : 0 < x) (hr : 0 < r) (hg : 0 < g) (hL : 0 < L)
    (elt : lt = 1 / √(r * g)) (evx : vx = r * lt * cosh ((L - x) / lt) / sinh (L / lt)) :
    deriv (fun x ↦ sinh ((L - x) / (1 / √(r * g))) / sinh (L / (1 / √(r * g)))) x = (-g) * vx := by
  subst evx elt
  have hder : HasDerivAt (fun x ↦ sinh ((L - x) / (1 / √(r * g))) / sinh (L / (1 / √(r * g)))) _ x :=
    (((hasDerivAt_id' _).const_sub L).div_const (1 / √(r * g))).sinh.div_const (sinh (L / (1 / √(r * g))))
  rw [hder.deriv]
  grind

end PotentialAndCurrentAlongAWrap
